import Mathlib

/-!
# Algebraic steps in the Lieb–Narnhofer bound for point ions in jellium

Point ions of charge Ze and number density n = 3/(4π·aa³), with aa the Wigner–Seitz radius, sit in a uniform neutralizing background. The Lieb–Narnhofer lower bound on their electrostatic energy is derived by smearing each ion into a uniformly charged ball of radius Rb. Energies are divided by Z²e²/(4πε₀). For two ions a distance r < 2Rb apart, the point interaction minus the ball interaction is u = h(x)/r; beyond, u vanishes. In the overlap theorem x is the ratio r/Rb; in the potential theorem x is the distance from a ball's centre.

Taken as given from electrostatics are the polynomial h, the interaction w(0) = 6/(5Rb) of two coincident balls, the volume integral û(0) = 4πRb²/5 of u, and the potential (3Rb² − x²)/(2Rb³) inside a ball of unit charge (Gaussian units).
-/

open Real

namespace AlgebraicStepsInTheLiebNarnhofer

/-- The polynomial h(x) = 1 − 6x/5 + x³/2 − 3x⁴/16 + x⁶/160 for two overlapping balls, with x = r/Rb > 0, factors as (2 − x)⁴(x² + 8x + 10)/160. -/
theorem overlap_polynomial_factorization (x : ℝ) (hx : 0 < x) :
    1 - 6 * x / 5 + x ^ 3 / 2 - 3 * x ^ 4 / 16 + x ^ 6 / 160 = (2 - x) ^ 4 * (x ^ 2 + 8 * x + 10) / 160 := by
  ring

/-- For uniform balls, [w(0) + n·û(0)]/2, the magnitude of the configuration-independent term in the energy per ion, equals 3/(5Rb) + 3Rb²/(10aa³). -/
theorem configuration_independent_term_for_uniform_balls (Rb aa : ℝ) (hRb : 0 < Rb) (haa : 0 < aa) :
    (6 / (5 * Rb) + 3 / (4 * π * aa ^ 3) * 4 * π * Rb ^ 2 / 5) / 2 = 3 / (5 * Rb) + 3 * Rb ^ 2 / (10 * aa ^ 3) := by
  field_simp
  ring

/-- At a distance x > 0 from the centre, the potential 1/x of a unit point charge minus the interior expression (3Rb² − x²)/(2Rb³) for the potential of a uniform ball of unit charge equals (Rb − x)²(2Rb + x)/(2Rb³x). -/
theorem point_minus_ball_potential_factorization (x Rb : ℝ) (hx : 0 < x) (hRb : 0 < Rb) :
    1 / x - (3 * Rb ^ 2 - x ^ 2) / (2 * Rb ^ 3) = (Rb - x) ^ 2 * (2 * Rb + x) / (2 * Rb ^ 3 * x) := by
  field_simp
  ring

end AlgebraicStepsInTheLiebNarnhofer
